import Mathlib

/-!
# Lattice random walks: Green function, return to the origin and capture by traps

A walker, such as a vacancy, jumps to a random nearest-neighbour site at each step. The Green function P(0;z) sums the probabilities of being at the origin after n steps, weighted by zⁿ; it equals the average of 1/(1−zλ) over the transition-matrix eigenvalues λ. P4 is P(0;z) for the periodic four-site fcc cell.

For a periodic box, y is the number of sites and p is P(0;z) without its zero-wave-vector term 1/(y(1−z)). The mean number of distinct sites visited has the generating function S(z) = 1/((1−z)²P(0;z)).

For a vacancy among dilute random traps on the infinite fcc lattice, x is the cube edge, y the exchange rate with each of the twelve neighbours, f the fraction of trap sites, and p = P(0;1) the trap-free mean number of visits to the origin, start included.
-/

open Real

namespace LatticeRandomWalksGreenFunctionReturn

/-- Averaging 1/(1 − zλ) over the eigenvalues of the four-site cell, 1 once and −1/3 three times, gives the Green function P4 = (3 − 2z)/((1 − z)(3 + z)). -/
theorem four_site_green_function_closed_form (z P4 : ℝ) (hz : 0 < z) (hne : (1 - z) * (3 + z) ≠ 0) (hne1 : 1 - z ≠ 0)
    (eP4 : P4 = (3 - 2 * z) / ((1 - z) * (3 + z))) :
    (1 / (1 - z) + 3 / (1 + z / 3)) / 4 = P4 := by
  subst eP4
  field_simp
  ring

/-- For the four-site cell, 1 − 1/P4, the generating function of the first-return probabilities, equals z²/(3 − 2z). -/
theorem four_site_first_return_generating_function (z P4 : ℝ) (hz : 0 < z) (hne : (1 - z) * (3 + z) ≠ 0) (hne1 : P4 ≠ 0)
    (hne2 : 3 - 2 * z ≠ 0) (eP4 : P4 = (3 - 2 * z) / ((1 - z) * (3 + z))) :
    1 - 1 / P4 = z ^ 2 / (3 - 2 * z) := by
  subst eP4
  field_simp
  ring

/-- In a periodic box of y sites with Green function 1/(y(1 − z)) + p, the expression 1/(1 − z) − S(z)/y equals yp/(1 + y(1 − z)p). This expression is the generating function of the probability of not yet having met one randomly placed trap. -/
theorem single_trap_survival_generating_function (z y p : ℝ) (hz : 0 < z) (hy : 0 < y) (hp : 0 < p) (hne : 1 - z ≠ 0)
    (hne1 : y * (1 - z) ^ 2 * (1 / (y * (1 - z)) + p) ≠ 0) (hne2 : y * (1 - z) ≠ 0)
    (hne3 : 1 + y * (1 - z) * p ≠ 0) :
    1 / (1 - z) - 1 / (y * (1 - z) ^ 2 * (1 / (y * (1 - z)) + p)) = y * p / (1 + y * (1 - z) * p) := by
  grind

/-- With diffusion coefficient D = yx², capture radius r = 3x/(4πp) and trap number density ρ = 4f/x³, Smoluchowski's rate 4πDrρ equals 12yf/p, the dilute-limit trapping rate of a vacancy on the fcc lattice. -/
theorem smoluchowski_rate_at_capture_radius_eq_trapping_rate (x y p f : ℝ) (hx : 0 < x) (hy : 0 < y) (hp : 0 < p) (hf : 0 < f) :
    4 * π * (y * x ^ 2) * (3 * x / (4 * π * p)) * (4 * f / x ^ 3) = 12 * y * f / p := by
  field_simp
  ring

end LatticeRandomWalksGreenFunctionReturn
